import Mathlib

/-!
# Spreading resistance and protrusion radius of an alloyed Ni–Ge–Au contact on n-GaAs

An alloyed contact on n-GaAs is modelled as equipotential hemispheres of radius rr on a square lattice of spacing aa, with rr ≪ aa and an insulating surface between them. The thick, ohmic semiconductor has resistivity ρₛ = 1/(qq·mm·nn), where qq is the elementary charge, mm the mobility and nn the donor density (one free electron per donor). Mobility and geometry are assumed independent of doping.

The contact resistivity is ρ₀ + LL·ρₛ, with interface part ρ₀ and slope LL, a length. To leading order in rr/aa, LL = aa²/(2π·rr). Neighbouring hemispheres multiply this slope by 1 − ε, where ε = CC·rr/aa and CC is a positive lattice constant (about 3.900). Solving for the radius gives rr = 1/(2π·LL/aa² + CC/aa). The theorems take these formulas as given and compute logarithmic derivatives, with all variables positive.
-/

open Real

namespace SpreadingResistanceAndProtrusionRadiusOf

/-- At fixed mobility and geometry, the leading-order spreading part of the contact resistivity, aa²/(2π·rr·qq·mm·nn), has logarithmic derivative −1 with respect to the donor density: d ln(spreading part)/d ln nn = −1. -/
theorem spreading_part_log_derivative_in_donor_density_eq_neg_one (rr aa nn mm qq : ℝ) (hrr : 0 < rr) (haa : 0 < aa) (hnn : 0 < nn) (hmm : 0 < mm)
    (hqq : 0 < qq) :
    nn * deriv (fun nn ↦ log (aa ^ 2 / (2 * π * rr * qq * mm * nn))) nn = -1 := by
  have hder : HasDerivAt (fun nn ↦ log (aa ^ 2 / (2 * π * rr * qq * mm * nn))) _ nn :=
    ((hasDerivAt_const _ (aa ^ 2)).fun_div ((hasDerivAt_id' _).const_mul (2 * π * rr * qq * mm)) (by positivity)).log (by positivity)
  rw [hder.deriv]
  field_simp
  ring

/-- At fixed slope LL and constant CC, the inferred radius rr = 1/(2π·LL/aa² + CC/aa) satisfies d ln rr/d ln aa = 2 − ε, where ε = CC/(aa·(2π·LL/aa² + CC/aa)) = CC·rr/aa is the neighbour correction. -/
theorem inferred_radius_log_derivative_in_spacing_eq_two_sub_epsilon (aa LL CC : ℝ) (haa : 0 < aa) (hLL : 0 < LL) (hCC : 0 < CC) :
    aa * deriv (fun aa ↦ log (1 / (2 * π * LL / aa ^ 2 + CC / aa))) aa = 2 - CC / (aa * (2 * π * LL / aa ^ 2 + CC / aa)) := by
  have hder : HasDerivAt (fun aa ↦ log (1 / (2 * π * LL / aa ^ 2 + CC / aa))) _ aa :=
    ((hasDerivAt_const _ 1).fun_div (((hasDerivAt_const _ (2 * π * LL)).fun_div ((hasDerivAt_id' _).fun_pow 2) (by positivity)).fun_add ((hasDerivAt_const _ CC).fun_div (hasDerivAt_id' _) (by positivity))) (by positivity)).log (by positivity)
  rw [hder.deriv]
  field_simp
  ring

end SpreadingResistanceAndProtrusionRadiusOf
